import Mathlib

/-!
# Hard spheres: fundamental measure weights and the Percus–Yevick direct correlation function

For three-dimensional additive hard spheres, the weight transforms, overlap formulas, evaluated integrals and Wertheim–Thiele Percus–Yevick solution cPY (coefficients lam1, lam2) are premises.

At wave number k and radius Ra, w0, w1, w2, w3 are Rosenfeld's scalar weight transforms; Kierlik–Rosinberg's om0, om1 replace w0, w1.

For intersecting spheres (radii a, b; centre distance r), da, db are cap heights, Gab is the scalar minus the vector surface-weight convolution, and Mab multiplies ∂²Φ/∂n₁∂n₃ in −c (c: direct correlation function; Φ: excess free-energy density; n₁, n₃: weighted densities).

For one species, et is the volume fraction, y = et/(1−et), B = 1+3y, z = distance/diameter, c17 is Rosenfeld's c for z<1, t = k·radius, jz = sin(t)/t, and fs = w3/(sphere volume). Xt is X in 1−ρc(k) = X²+Y² (ρ: number density; Y = sin(t)+y·t·fs). The factorisation function is q(z) = 6y(1−z)(1+Bz); qp is dq/dz, and Jz is ∫q(s)q′(s+z)ds over 0<s<1−z.
-/

open Real

namespace HardSpheresFundamentalMeasureWeightsAnd

/-- In Fourier space, the Kierlik–Rosinberg weight om1 differs from Rosenfeld's w1 by −k²/(8π) times the volume weight w3. -/
theorem om1_sub_w1_in_terms_of_volume_weight (k Ra om1 w1 w3 : ℝ) (hk : 0 < k) (hRa : 0 < Ra)
    (eom1 : om1 = (sin (k * Ra) + k * Ra * cos (k * Ra)) / (2 * k))
    (ew1 : w1 = sin (k * Ra) / k)
    (ew3 : w3 = 4 * π * (sin (k * Ra) - k * Ra * cos (k * Ra)) / k ^ 3) :
    om1 - w1 = (-k ^ 2) * w3 / (8 * π) := by
  subst ew3 ew1 eom1
  field_simp
  ring

/-- In Fourier space, the Kierlik–Rosinberg weight om0 differs from Rosenfeld's w0 by −k²/(4π·Ra) times the volume weight w3 plus k²/(8π) times the surface weight w2. -/
theorem om0_sub_w0_in_terms_of_volume_and_surface_weights (k Ra om0 w0 w2 w3 : ℝ) (hk : 0 < k) (hRa : 0 < Ra)
    (eom0 : om0 = cos (k * Ra) + k * Ra * sin (k * Ra) / 2)
    (ew0 : w0 = sin (k * Ra) / (k * Ra)) (ew2 : w2 = 4 * π * Ra * sin (k * Ra) / k)
    (ew3 : w3 = 4 * π * (sin (k * Ra) - k * Ra * cos (k * Ra)) / k ^ 3) :
    om0 - w0 = (-k ^ 2) * w3 / (4 * π * Ra) + k ^ 2 * w2 / (8 * π) := by
  subst ew3 ew2 ew0 eom0
  field_simp
  ring

/-- Written in terms of y and B, the Wertheim–Thiele polynomial cPY is −(1 + y)[(1 + y)B² − (3/2)y(1 + B)²z + yB²z³/2]. -/
theorem wertheim_thiele_polynomial_in_terms_of_y (y z B et lam1 lam2 cPY : ℝ) (hy : 0 < y) (hz : 0 < z) (hne : (1 - et) ^ 4 ≠ 0)
    (eB : B = 1 + 3 * y) (eet : et = y / (1 + y))
    (elam1 : lam1 = (1 + 2 * et) ^ 2 / (1 - et) ^ 4)
    (elam2 : lam2 = (1 + et / 2) ^ 2 / (1 - et) ^ 4)
    (ecPY : cPY = (-lam1) + 6 * et * lam2 * z - et * lam1 * z ^ 3 / 2) :
    (-(1 + y)) * ((1 + y) * B ^ 2 - 3 * y * (1 + B) ^ 2 * z / 2 + y * B ^ 2 * z ^ 3 / 2) = cPY := by
  subst ecPY elam2 elam1 eet eB
  field_simp
  ring

/-- For two intersecting spheres, the two cap heights, each divided by the diameter of its sphere, and the surface term (a + b)·Gab/(4πab) add up to 1. -/
theorem cap_and_surface_overlap_terms_sum_to_one (r a b Gab da db : ℝ) (hr : 0 < r) (ha : 0 < a) (hb : 0 < b)
    (eGab : Gab = π * (r ^ 2 - (a - b) ^ 2) / r)
    (eda : da = a - (r ^ 2 + a ^ 2 - b ^ 2) / (2 * r))
    (edb : db = b - (r ^ 2 + b ^ 2 - a ^ 2) / (2 * r)) :
    da / (2 * a) + db / (2 * b) + (a + b) * Gab / (4 * π * a * b) = 1 := by
  subst edb eda eGab
  field_simp
  ring

/-- For one species, the polynomial c17 that Rosenfeld's functional gives for the direct correlation function inside the core equals the Wertheim–Thiele polynomial cPY of Percus–Yevick theory. -/
theorem rosenfeld_core_polynomial_eq_percus_yevick (y z B c17 et lam1 lam2 cPY : ℝ) (hy : 0 < y) (hz : 0 < z) (hne : (1 - et) ^ 4 ≠ 0)
    (eB : B = 1 + 3 * y)
    (ec17 : c17 = (-(1 + y)) * (y * B ^ 2 * (1 - 3 * z / 2 + z ^ 3 / 2) + 3 * y * B * (1 - z) + 3 * y * (1 - z / 2) + 1))
    (eet : et = y / (1 + y)) (elam1 : lam1 = (1 + 2 * et) ^ 2 / (1 - et) ^ 4)
    (elam2 : lam2 = (1 + et / 2) ^ 2 / (1 - et) ^ 4)
    (ecPY : cPY = (-lam1) + 6 * et * lam2 * z - et * lam1 * z ^ 3 / 2) :
    c17 = cPY := by
  subst ecPY elam2 elam1 eet ec17 eB
  field_simp
  ring

/-- With the integral Jz given as its evaluated polynomial in z, the expression (dq/dz + Jz)/(12·et·z) equals the Wertheim–Thiele polynomial cPY. -/
theorem factorisation_polynomial_eq_percus_yevick (y z B Jz et lam1 lam2 cPY qp : ℝ) (hy : 0 < y) (hz : 0 < z) (hne : (1 - et) ^ 4 ≠ 0)
    (eB : B = 1 + 3 * y)
    (eJz : Jz = 36 * y ^ 2 * ((-1) / 2 - B * (B + 3) * z / 3 + (1 + B) ^ 2 * z ^ 2 / 2 - B ^ 2 * z ^ 4 / 6))
    (eet : et = y / (1 + y)) (elam1 : lam1 = (1 + 2 * et) ^ 2 / (1 - et) ^ 4)
    (elam2 : lam2 = (1 + et / 2) ^ 2 / (1 - et) ^ 4)
    (ecPY : cPY = (-lam1) + 6 * et * lam2 * z - et * lam1 * z ^ 3 / 2)
    (eqp : qp = deriv (fun z ↦ 6 * y * (1 - z) * (1 + (1 + 3 * y) * z)) z) :
    (qp + Jz) / (12 * et * z) = cPY := by
  subst eqp ecPY elam2 elam1 eet eJz eB
  have hder : HasDerivAt (fun z ↦ 6 * y * (1 - z) * (1 + (1 + 3 * y) * z)) _ z :=
    (((hasDerivAt_id' _).const_sub 1).const_mul (6 * y)).fun_mul (((hasDerivAt_id' _).const_mul (1 + 3 * y)).const_add 1)
  rw [hder.deriv]
  field_simp
  ring

end HardSpheresFundamentalMeasureWeightsAnd
